import Mathlib

/-!
# Dry oxidation of a silicon boride layer

A flat layer of SiBₙ on silicon, with ns boron atoms per silicon atom, starts bare and oxidises in O₂ to SiO₂ and B₂O₃. All its silicon and boron stay in one uniform oxide, the lateral dimensions are fixed, and the wafer itself does not oxidise. O₂ crosses the oxide in a quasi-steady state and reacts at the inner interface at a rate proportional to its concentration there.

ws is the initial layer thickness, fs the number of formula units per layer volume, bs the oxide volume per layer volume consumed, ds the diffusivity of O₂ in the oxide, cs the dissolved O₂ concentration at the outer oxide surface, and ks the interface rate constant. n1s = (1 + 3·ns/4)·fs/bs is the O₂ bound per oxide volume; as1 = 2·ds/ks and bs1 = 2·ds·cs/n1s are growth coefficients. xt is the oxide thickness at time ts, and tsym the time for full conversion.
-/

open Real

namespace DryOxidationOfASiliconBoride

/-- The 1 + 3·ns/4 molecules of O₂ taken up per formula unit of SiBₙ contain as many oxygen atoms as the one SiO₂ and ns/2 B₂O₃ formed. -/
theorem oxygen_balance_of_boride_oxidation (ns : ℝ) (hns : 0 < ns) :
    2 * (1 + 3 * ns / 4) = 2 + 3 * (ns / 2) := by
  ring

/-- The oxide thickness xt = (√(as1² + 4·bs1·ts) − as1)/2 has the time derivative ds·cs/(n1s·(xt + ds/ks)), which is the O₂ flux divided by the O₂ bound per oxide volume. -/
theorem oxide_growth_rate_eq_flux_div_bound_oxygen (ts ds ks cs ns bs fs n1s as1 bs1 xt : ℝ) (hts : 0 < ts) (hds : 0 < ds) (hks : 0 < ks)
    (hcs : 0 < cs) (hns : 0 < ns) (hbs : 0 < bs) (hfs : 0 < fs)
    (hne : n1s * (xt + ds / ks) ≠ 0) (en1s : n1s = (1 + 3 * ns / 4) * fs / bs)
    (eas1 : as1 = 2 * ds / ks) (ebs1 : bs1 = 2 * ds * cs / n1s)
    (ext : xt = (√(as1 ^ 2 + 4 * bs1 * ts) - as1) / 2) :
    deriv (fun ts ↦ (√((2 * ds / ks) ^ 2 + 4 * (2 * ds * cs / ((1 + 3 * ns / 4) * fs / bs)) * ts) - 2 * ds / ks) / 2) ts = ds * cs / (n1s * (xt + ds / ks)) := by
  subst ext ebs1 eas1 en1s
  have hder : HasDerivAt (fun ts ↦ (√((2 * ds / ks) ^ 2 + 4 * (2 * ds * cs / ((1 + 3 * ns / 4) * fs / bs)) * ts) - 2 * ds / ks) / 2) _ ts :=
    (((((hasDerivAt_id' _).const_mul (4 * (2 * ds * cs / ((1 + 3 * ns / 4) * fs / bs)))).const_add ((2 * ds / ks) ^ 2)).sqrt (by positivity)).sub_const (2 * ds / ks)).div_const 2
  rw [hder.deriv]
  field_simp
  ring

/-- With bs·w·(bs·w + as1)/bs1 as the time to convert a thickness w of the layer, the second half of the layer takes longer than the first by (bs·ws)²/(2·bs1). -/
theorem extra_time_for_second_half_of_layer (ds ks cs ns bs ws fs n1s bs1 as1 tsym : ℝ) (hds : 0 < ds) (hks : 0 < ks) (hcs : 0 < cs)
    (hns : 0 < ns) (hbs : 0 < bs) (hws : 0 < ws) (hfs : 0 < fs)
    (en1s : n1s = (1 + 3 * ns / 4) * fs / bs) (ebs1 : bs1 = 2 * ds * cs / n1s)
    (eas1 : as1 = 2 * ds / ks) (etsym : tsym = bs * ws * (bs * ws + as1) / bs1) :
    tsym - 2 * (bs * (ws / 2) * (bs * (ws / 2) + 2 * ds / ks) / (2 * ds * cs / ((1 + 3 * ns / 4) * fs / bs))) = (bs * ws) ^ 2 / (2 * bs1) := by
  subst etsym eas1 ebs1 en1s
  ring

end DryOxidationOfASiliconBoride
